import Mathlib

/-!
# Commutators in Raman and phase-sensitive amplifiers

Two models of an optical amplifier are considered, each with an input mode a obeying [a, a†] = 1.

The first is a Raman fibre amplifier cut into seven equal slices, each with power gain 1 + x and its own independent phonon mode cₖ, where [cₖ, cₖ†] = 1. Its output is b = (1 + x)^(7/2) a + L†, where L = Σₖ √x (1 + x)^((7−k)/2) cₖ and k runs from 1 to 7. L contains the annihilation operators cₖ, so slice k contributes +x(1 + x)^(7−k) to [L, L†].

The second is an ideal phase-sensitive amplifier with output b = u a + v a†, where u and v are real. Its quadrature power gains are 1 + s and 1/(1 + s), so s is the larger gain minus one. For this output, [b, b†] = u² − v².
-/

open Real

namespace CommutatorsInRamanAndPhaseSensitive

/-- The contributions of the seven slices to [L, L†] add up to the total power gain of the fibre, (1 + x)⁷, minus one. -/
theorem seven_slice_noise_commutator_eq_gain_sub_one (x : ℝ) (hx : 0 < x) :
    x * ((1 + x) ^ 6 + (1 + x) ^ 5 + (1 + x) ^ 4 + (1 + x) ^ 3 + (1 + x) ^ 2 + (1 + x) + 1) = (1 + x) ^ 7 - 1 := by
  ring

/-- If u and v are half the sum and half the difference of √(1 + s) and 1/√(1 + s), then u² − v² = 1. -/
theorem phase_sensitive_u_sq_sub_v_sq_eq_one (s u v : ℝ) (hs : 0 < s) (eu : u = (√(1 + s) + 1 / √(1 + s)) / 2)
    (ev : v = (√(1 + s) - 1 / √(1 + s)) / 2) :
    u ^ 2 - v ^ 2 = 1 := by
  subst ev eu
  field_simp
  ring

end CommutatorsInRamanAndPhaseSensitive
